import Mathlib

/-!
# Sensitivity of the copper diffusion coefficient and capture radius inferred from two capture times

Copper diffuses in two semiconductor stacks and is captured by parallel dislocations. The stacks share the diffusion coefficient D and the capture radius r₀. The premise is the approximate capture law 1/τ = 2πDρ/(ln(R/r₀) − 3/4) with πR²ρ = 1, where τ is the capture time, ρ the number of dislocation lines per unit area normal to them, and R the radius of the circular cell around a line.

For stacks 1 and 2, r1 and r2 are the line densities ρ (not radii), and t1 and t2 the capture times τ. Ds is the value of D inferred from these four data. A1 = 2π·Ds·r1·t1, A2 = 2π·Ds·r2·t2, and Gs is half the natural logarithm of r2/r1. The expression −log(π·r1)/2 − 3/4 − 2πD·r1·t1, with the formula for Ds written out in place of D, is the inferred ln r₀. Each derivative is taken with the other three data fixed.
-/

open Real

namespace SensitivityOfTheCopperDiffusionCoefficient

/-- The logarithmic derivative of the inferred diffusion coefficient with respect to the capture time of stack 1, ∂ ln D/∂ ln t1, is −A1/Gs. -/
theorem log_sensitivity_of_diffusion_coefficient_to_first_capture_time (r1 r2 t1 t2 Ds A1 Gs : ℝ) (hr1 : 0 < r1) (hr2 : 0 < r2) (ht1 : 0 < t1) (ht2 : 0 < t2)
    (hne : 4 * π * (r1 * t1 - r2 * t2) ≠ 0) (hne1 : Ds ≠ 0) (hne2 : Gs ≠ 0)
    (eDs : Ds = log (r2 / r1) / (4 * π * (r1 * t1 - r2 * t2)))
    (eA1 : A1 = 2 * π * Ds * r1 * t1) (eGs : Gs = log (r2 / r1) / 2) :
    t1 * deriv (fun t1 ↦ log (r2 / r1) / (4 * π * (r1 * t1 - r2 * t2))) t1 / Ds = (-A1) / Gs := by
  subst eGs eA1 eDs
  have hder : HasDerivAt (fun t1 ↦ log (r2 / r1) / (4 * π * (r1 * t1 - r2 * t2))) _ t1 :=
    (hasDerivAt_const _ (log (r2 / r1))).fun_div ((((hasDerivAt_id' _).const_mul r1).sub_const (r2 * t2)).const_mul (4 * π)) hne
  rw [hder.deriv]
  field_simp
  ring

/-- The logarithmic derivative of the inferred diffusion coefficient with respect to the capture time of stack 2, ∂ ln D/∂ ln t2, is A2/Gs. -/
theorem log_sensitivity_of_diffusion_coefficient_to_second_capture_time (r1 r2 t1 t2 Ds A2 Gs : ℝ) (hr1 : 0 < r1) (hr2 : 0 < r2) (ht1 : 0 < t1) (ht2 : 0 < t2)
    (hne : 4 * π * (r1 * t1 - r2 * t2) ≠ 0) (hne1 : Ds ≠ 0) (hne2 : Gs ≠ 0)
    (eDs : Ds = log (r2 / r1) / (4 * π * (r1 * t1 - r2 * t2)))
    (eA2 : A2 = 2 * π * Ds * r2 * t2) (eGs : Gs = log (r2 / r1) / 2) :
    t2 * deriv (fun t2 ↦ log (r2 / r1) / (4 * π * (r1 * t1 - r2 * t2))) t2 / Ds = A2 / Gs := by
  subst eGs eA2 eDs
  have hder : HasDerivAt (fun t2 ↦ log (r2 / r1) / (4 * π * (r1 * t1 - r2 * t2))) _ t2 :=
    (hasDerivAt_const _ (log (r2 / r1))).fun_div ((((hasDerivAt_id' _).const_mul r2).const_sub (r1 * t1)).const_mul (4 * π)) hne
  rw [hder.deriv]
  field_simp
  ring

/-- The logarithmic derivative of the inferred diffusion coefficient with respect to the dislocation density of stack 2, ∂ ln D/∂ ln r2, is (A2 + 1/2)/Gs. -/
theorem log_sensitivity_of_diffusion_coefficient_to_second_line_density (r1 r2 t1 t2 Ds A2 Gs : ℝ) (hr1 : 0 < r1) (hr2 : 0 < r2) (ht1 : 0 < t1) (ht2 : 0 < t2)
    (hne : 4 * π * (r1 * t1 - r2 * t2) ≠ 0) (hne1 : Ds ≠ 0) (hne2 : Gs ≠ 0)
    (eDs : Ds = log (r2 / r1) / (4 * π * (r1 * t1 - r2 * t2)))
    (eA2 : A2 = 2 * π * Ds * r2 * t2) (eGs : Gs = log (r2 / r1) / 2) :
    r2 * deriv (fun r2 ↦ log (r2 / r1) / (4 * π * (r1 * t1 - r2 * t2))) r2 / Ds = (A2 + 1 / 2) / Gs := by
  subst eGs eA2 eDs
  have hder : HasDerivAt (fun r2 ↦ log (r2 / r1) / (4 * π * (r1 * t1 - r2 * t2))) _ r2 :=
    (((hasDerivAt_id' _).div_const r1).log (by positivity)).fun_div ((((hasDerivAt_id' _).mul_const t2).const_sub (r1 * t1)).const_mul (4 * π)) hne
  rw [hder.deriv]
  grind

/-- The logarithmic derivative of the inferred capture radius with respect to the capture time of stack 1, ∂ ln r₀/∂ ln t1, is A1·A2/Gs. -/
theorem log_sensitivity_of_capture_radius_to_first_capture_time (r1 r2 t1 t2 Ds A1 A2 Gs : ℝ) (hr1 : 0 < r1) (hr2 : 0 < r2) (ht1 : 0 < t1) (ht2 : 0 < t2)
    (hne : 4 * π * (r1 * t1 - r2 * t2) ≠ 0) (hne1 : Gs ≠ 0)
    (eDs : Ds = log (r2 / r1) / (4 * π * (r1 * t1 - r2 * t2)))
    (eA1 : A1 = 2 * π * Ds * r1 * t1) (eA2 : A2 = 2 * π * Ds * r2 * t2)
    (eGs : Gs = log (r2 / r1) / 2) :
    t1 * deriv (fun t1 ↦ (-log (π * r1)) / 2 - 3 / 4 - 2 * π * (log (r2 / r1) / (4 * π * (r1 * t1 - r2 * t2))) * r1 * t1) t1 = A1 * A2 / Gs := by
  subst eGs eA2 eA1 eDs
  have hder : HasDerivAt (fun t1 ↦ (-log (π * r1)) / 2 - 3 / 4 - 2 * π * (log (r2 / r1) / (4 * π * (r1 * t1 - r2 * t2))) * r1 * t1) _ t1 :=
    (((((hasDerivAt_const _ (log (r2 / r1))).fun_div ((((hasDerivAt_id' _).const_mul r1).sub_const (r2 * t2)).const_mul (4 * π)) hne).const_mul (2 * π)).mul_const r1).fun_mul (hasDerivAt_id' _)).const_sub ((-log (π * r1)) / 2 - 3 / 4)
  rw [hder.deriv]
  field_simp
  ring

/-- The logarithmic derivative of the inferred capture radius with respect to the capture time of stack 2, ∂ ln r₀/∂ ln t2, is −A1·A2/Gs. -/
theorem log_sensitivity_of_capture_radius_to_second_capture_time (r1 r2 t1 t2 Ds A1 A2 Gs : ℝ) (hr1 : 0 < r1) (hr2 : 0 < r2) (ht1 : 0 < t1) (ht2 : 0 < t2)
    (hne : 4 * π * (r1 * t1 - r2 * t2) ≠ 0) (hne1 : Gs ≠ 0)
    (eDs : Ds = log (r2 / r1) / (4 * π * (r1 * t1 - r2 * t2)))
    (eA1 : A1 = 2 * π * Ds * r1 * t1) (eA2 : A2 = 2 * π * Ds * r2 * t2)
    (eGs : Gs = log (r2 / r1) / 2) :
    t2 * deriv (fun t2 ↦ (-log (π * r1)) / 2 - 3 / 4 - 2 * π * (log (r2 / r1) / (4 * π * (r1 * t1 - r2 * t2))) * r1 * t1) t2 = (-A1) * A2 / Gs := by
  subst eGs eA2 eA1 eDs
  have hder : HasDerivAt (fun t2 ↦ (-log (π * r1)) / 2 - 3 / 4 - 2 * π * (log (r2 / r1) / (4 * π * (r1 * t1 - r2 * t2))) * r1 * t1) _ t2 :=
    (((((hasDerivAt_const _ (log (r2 / r1))).fun_div ((((hasDerivAt_id' _).const_mul r2).const_sub (r1 * t1)).const_mul (4 * π)) hne).const_mul (2 * π)).mul_const r1).mul_const t1).const_sub ((-log (π * r1)) / 2 - 3 / 4)
  rw [hder.deriv]
  field_simp
  ring

/-- The logarithmic derivative of the inferred capture radius with respect to the dislocation density of stack 2, ∂ ln r₀/∂ ln r2, is −A1·(A2 + 1/2)/Gs. -/
theorem log_sensitivity_of_capture_radius_to_second_line_density (r1 r2 t1 t2 Ds A1 A2 Gs : ℝ) (hr1 : 0 < r1) (hr2 : 0 < r2) (ht1 : 0 < t1) (ht2 : 0 < t2)
    (hne : 4 * π * (r1 * t1 - r2 * t2) ≠ 0) (hne1 : Gs ≠ 0)
    (eDs : Ds = log (r2 / r1) / (4 * π * (r1 * t1 - r2 * t2)))
    (eA1 : A1 = 2 * π * Ds * r1 * t1) (eA2 : A2 = 2 * π * Ds * r2 * t2)
    (eGs : Gs = log (r2 / r1) / 2) :
    r2 * deriv (fun r2 ↦ (-log (π * r1)) / 2 - 3 / 4 - 2 * π * (log (r2 / r1) / (4 * π * (r1 * t1 - r2 * t2))) * r1 * t1) r2 = (-A1) * (A2 + 1 / 2) / Gs := by
  subst eGs eA2 eA1 eDs
  have hder : HasDerivAt (fun r2 ↦ (-log (π * r1)) / 2 - 3 / 4 - 2 * π * (log (r2 / r1) / (4 * π * (r1 * t1 - r2 * t2))) * r1 * t1) _ r2 :=
    (((((((hasDerivAt_id' _).div_const r1).log (by positivity)).fun_div ((((hasDerivAt_id' _).mul_const t2).const_sub (r1 * t1)).const_mul (4 * π)) hne).const_mul (2 * π)).mul_const r1).mul_const t1).const_sub ((-log (π * r1)) / 2 - 3 / 4)
  rw [hder.deriv]
  grind

end SensitivityOfTheCopperDiffusionCoefficient
